import Mathlib

/-!
# Wall recombination of hydrogen atoms in plug flow through a tube

Partly dissociated hydrogen, with added inert gas, flows steadily as a plug through a circular tube of radius aa and length ll, without axial diffusion. The gas is ideal, at uniform pressure and temperature, with total molar density cs. The atoms are Maxwellian with mean thermal speed vv, so their wall flux per unit atom density is vv/4. A constant fraction gg of wall impacts removes an atom, and every two removed atoms return as one molecule. Nothing reacts in the gas phase. The wall loss per unit volume is k times the atom density, with rate constant k.

The molar flows are nh (local H atoms), nf (H₂ fed to the source) and ni (inert gas). The scaled atom flow is ys = nh/(2(nf + ni)), and the atom mole fraction is x = 2·ys/(1 + ys). log is the natural logarithm.
-/

open Real

namespace WallRecombinationOfHydrogenAtomsIn

/-- The removal probability gg times the wall flux per unit atom density vv/4, times the tube's ratio of wall area to volume 2π·aa/(π·aa²), equals gg·vv/(2·aa), the rate constant k. -/
theorem wall_loss_rate_constant (aa gg vv : ℝ) (haa : 0 < aa) (hgg : 0 < gg) (hvv : 0 < vv) :
    gg * (vv / 4) * (2 * π * aa) / (π * aa ^ 2) = gg * vv / (2 * aa) := by
  field_simp
  ring

/-- With the molecule flow (2·nf − nh)/2 given by conservation of hydrogen nuclei, the flows of atoms, molecules and inert gas add up to nf + ni + nh/2. -/
theorem total_molar_flow_eq_feed_plus_half_atom_flow (nh nf ni : ℝ) (hnh : 0 < nh) (hnf : 0 < nf) (hni : 0 < ni) :
    nh + (2 * nf - nh) / 2 + ni = nf + ni + nh / 2 := by
  ring

/-- The product of the rate constant k = gg·vv/(2·aa), the total molar density cs and the tube volume π·aa²·ll equals (π/2)·gg·vv·cs·aa·ll. -/
theorem rate_constant_times_density_times_tube_volume (aa ll gg vv cs : ℝ) (haa : 0 < aa) (hll : 0 < ll) (hgg : 0 < gg) (hvv : 0 < vv)
    (hcs : 0 < cs) :
    gg * vv / (2 * aa) * cs * π * aa ^ 2 * ll = π / 2 * gg * vv * cs * aa * ll := by
  field_simp

/-- The scaled atom flow is recovered from the atom mole fraction x = 2·ys/(1 + ys) as ys = x/(2 − x). -/
theorem scaled_atom_flow_from_mole_fraction (ys : ℝ) (hys : 0 < ys) (hne : 2 - 2 * ys / (1 + ys) ≠ 0) :
    2 * ys / (1 + ys) / (2 - 2 * ys / (1 + ys)) = ys := by
  field_simp
  ring

/-- For ys > 0, the derivative of the logarithm of the atom mole fraction 2·ys/(1 + ys) with respect to the scaled atom flow ys is 1/(ys·(1 + ys)). -/
theorem deriv_log_mole_fraction_wrt_scaled_atom_flow (ys : ℝ) (hys : 0 < ys) :
    deriv (fun ys ↦ log (2 * ys / (1 + ys))) ys = 1 / (ys * (1 + ys)) := by
  have hder : HasDerivAt (fun ys ↦ log (2 * ys / (1 + ys))) _ ys :=
    (((hasDerivAt_id' _).const_mul 2).fun_div ((hasDerivAt_id' _).const_add 1) (by positivity)).log (by positivity)
  rw [hder.deriv]
  field_simp
  ring

end WallRecombinationOfHydrogenAtomsIn
